import Mathlib

/-!
# Anharmonic constant from a cubic coupling, for a bound mode and at a saddle point

In mass-weighted coordinates, a mode s couples to a harmonic mode q of angular frequency wk through the potential term f·q·s²/2, with f>0; hb is ħ.

When s is bound, with angular frequency wF, the quantum numbers are mq for s and nq for q; MM=mq+½, NN=nq+½, AA=MM²+3/4. In ladder operators the coupling is g(b_q+b_q†)(b_s+b_s†)², and g2=g². The second-order energy shift E2 is taken as the Rayleigh–Schrödinger sum over the six states (mq, nq±1), (mq+2, nq±1), (mq−2, nq±1). Its coefficient of MM² is the anharmonic constant x_FF, an energy.

At a saddle, where s has the potential −w²s²/2, semiclassical transition-state theory replaces wF by i·w. The resulting expression for x_FF, called xs, is taken as given. The abbreviations are D=4w²+wk² and CC=2/wk²+1/D.
-/

open Real

namespace AnharmonicConstantFromACubicCoupling

/-- For two bound modes with wk ≠ 2wF, the six terms of the second-order energy add up to three fractions, with denominators wk, 2wF + wk and 2wF − wk. -/
theorem second_order_energy_summed_in_pairs (wk wF f hb MM NN AA g2 mq nq E2 : ℝ) (hwk : 0 < wk) (hwF : 0 < wF) (hf : 0 < f)
    (hhb : 0 < hb) (hMM : 0 < MM) (hNN : 0 < NN) (hne : 2 * wF - wk ≠ 0)
    (eAA : AA = MM ^ 2 + 3 / 4) (eg2 : g2 = (f / 2 * √(hb / (2 * wk)) * hb / (2 * wF)) ^ 2)
    (emq : mq = MM - 1 / 2) (enq : nq = NN - 1 / 2)
    (eE2 : E2 = g2 / hb * ((-(2 * mq + 1) ^ 2) * (nq + 1) / wk + (2 * mq + 1) ^ 2 * nq / wk - (mq + 1) * (mq + 2) * (nq + 1) / (2 * wF + wk) + mq * (mq - 1) * nq / (2 * wF + wk) - (mq + 1) * (mq + 2) * nq / (2 * wF - wk) + mq * (mq - 1) * (nq + 1) / (2 * wF - wk))) :
    E2 = g2 / hb * ((-4) * MM ^ 2 / wk - (AA + 4 * MM * NN) / (2 * wF + wk) + (AA - 4 * MM * NN) / (2 * wF - wk)) := by
  subst eE2 enq emq eg2 eAA
  ring

/-- For two bound modes away from the Fermi resonance wk = 2wF, the second-order energy equals g2/hb times the sum of −4MM²/wk and (2wk·AA − 16wF·MM·NN)/(4wF² − wk²). -/
theorem second_order_energy_with_fermi_denominator (wk wF f hb MM NN AA g2 mq nq E2 : ℝ) (hwk : 0 < wk) (hwF : 0 < wF) (hf : 0 < f)
    (hhb : 0 < hb) (hMM : 0 < MM) (hNN : 0 < NN) (hne : 2 * wF - wk ≠ 0)
    (hne1 : 4 * wF ^ 2 - wk ^ 2 ≠ 0) (eAA : AA = MM ^ 2 + 3 / 4)
    (eg2 : g2 = (f / 2 * √(hb / (2 * wk)) * hb / (2 * wF)) ^ 2) (emq : mq = MM - 1 / 2)
    (enq : nq = NN - 1 / 2)
    (eE2 : E2 = g2 / hb * ((-(2 * mq + 1) ^ 2) * (nq + 1) / wk + (2 * mq + 1) ^ 2 * nq / wk - (mq + 1) * (mq + 2) * (nq + 1) / (2 * wF + wk) + mq * (mq - 1) * nq / (2 * wF + wk) - (mq + 1) * (mq + 2) * nq / (2 * wF - wk) + mq * (mq - 1) * (nq + 1) / (2 * wF - wk))) :
    E2 = g2 / hb * ((-4) * MM ^ 2 / wk + (2 * wk * AA - 16 * wF * MM * NN) / (4 * wF ^ 2 - wk ^ 2)) := by
  subst eE2 enq emq eg2 eAA
  grind

/-- The anharmonic constant at the saddle, hb²f²(8w² + 3wk²)/(16w²wk²D), can be written as hb²f²CC/(16w²). -/
theorem saddle_anharmonic_constant_compact_form (w wk f hb D CC xs : ℝ) (hw : 0 < w) (hwk : 0 < wk) (hf : 0 < f) (hhb : 0 < hb)
    (eD : D = 4 * w ^ 2 + wk ^ 2) (eCC : CC = 2 / wk ^ 2 + 1 / D)
    (exs : xs = hb ^ 2 * f ^ 2 * (8 * w ^ 2 + 3 * wk ^ 2) / (16 * w ^ 2 * wk ^ 2 * D)) :
    xs = hb ^ 2 * f ^ 2 * CC / (16 * w ^ 2) := by
  subst exs eCC eD
  field_simp
  ring

/-- At the frequency ratio wk = 2w, the expression for the anharmonic constant at the saddle takes the finite value 5hb²f²/(128w⁴). -/
theorem saddle_anharmonic_constant_at_two_to_one_ratio (w f hb : ℝ) (hw : 0 < w) (hf : 0 < f) (hhb : 0 < hb) :
    hb ^ 2 * f ^ 2 * (8 * w ^ 2 + 3 * (2 * w) ^ 2) / (16 * w ^ 2 * (2 * w) ^ 2 * (4 * w ^ 2 + (2 * w) ^ 2)) = 5 * hb ^ 2 * f ^ 2 / (128 * w ^ 4) := by
  field_simp
  ring

end AnharmonicConstantFromACubicCoupling
